import Mathlib

/-!
# The Grote–Hynes equation for exponential memory friction: cubic form and rescaling

A classical coordinate of mass M crosses a parabolic barrier of curvature −Mω₀². An oscillator bath exerts friction with kernel γ(t) = (γ₀/τ)exp(−|t|/τ), and the well is assumed to stay in equilibrium. The transmission coefficient k is the ratio of the escape rate to the transition-state rate. The Grote–Hynes equation, taken as a premise, reads

k² + d·th·k/(1 + th·k) = 1.

Here th = ω₀τ is the scaled memory time, and d = γ₀/(τω₀²) is the ratio of the bath stiffness Mγ(0) to the magnitude of the barrier curvature, so d·th = γ₀/ω₀ is the scaled friction. For d > 1 a frozen bath cages the coordinate. The rescaled variables x, Z and W are defined by x = th^(−1/3), k = x·Z and d − 1 = x²·W. The theorems are algebraic identities between forms of this equation.
-/

open Real

namespace TheGroteHynesEquationForExponential

/-- For positive th, k and d, the left side minus the right side of the Grote–Hynes equation, multiplied by (1 + th·k)/th, equals k³ + (d − 1)k − (1 − k²)/th. -/
theorem grote_hynes_residual_cubic_form (th k d : ℝ) (hth : 0 < th) (hk : 0 < k) (hd : 0 < d) :
    (k ^ 2 + d * th * k / (1 + th * k) - 1) * (1 + th * k) / th = k ^ 3 + (d - 1) * k - (1 - k ^ 2) / th := by
  field_simp
  ring

/-- For positive x, Z and W (the caged side, d > 1), the cubic k³ + (d − 1)k − (1 − k²)/th, written with k = xZ, d − 1 = x²W and 1/th = x³ and divided by x³, equals Z³ + WZ − 1 + x²Z². -/
theorem grote_hynes_cubic_rescaled (x Z W : ℝ) (hx : 0 < x) (hZ : 0 < Z) (hW : 0 < W) :
    ((x * Z) ^ 3 + x ^ 2 * W * (x * Z) - x ^ 3 * (1 - (x * Z) ^ 2)) / x ^ 3 = Z ^ 3 + W * Z - 1 + x ^ 2 * Z ^ 2 := by
  field_simp
  ring

end TheGroteHynesEquationForExponential
